import Mathlib

/-!
# Input impedance of a distributed film resistor: grounded end and antiphase drive

A film resistor above a ground plane has total resistance R, series inductance L and capacitance to ground C, all spread uniformly. It is driven at angular frequency ω. The coordinate x is the position as a fraction of the length, from 0 at the near end to 1 at the far end. The symbol z stands for the total series impedance R + jωL, and g for the dimensionless propagation constant, with g² = z·jωC. The voltage phasor obeys d²V/dx² = g²V, and the current towards increasing x is I = −(dV/dx)/z.

The voltage profiles are taken as given: sinh(g(1 − x)) for a grounded far end, and sinh(g(1/2 − x))/(2 sinh(g/2)) for ends driven in antiphase at +1/2 and −1/2. Physically z and g are complex; the theorems treat them as positive real numbers.
-/

open Real

namespace InputImpedanceOfADistributedFilm

/-- For the profile V(x) = sinh(g(1 − x)), with real g, z > 0 and dV/dx nonzero at x = 0, the input impedance V(0)/I(0) = −z·V(0)/V′(0) equals z·tanh(g)/g. -/
theorem input_impedance_with_grounded_far_end (g z : ℝ) (hg : 0 < g) (hz : 0 < z) (hne : deriv (fun x ↦ sinh (g * (1 - x))) 0 ≠ 0) :
    (-z) * sinh (g * (1 - 0)) / deriv (fun x ↦ sinh (g * (1 - x))) 0 = z * tanh g / g := by
  have hder : HasDerivAt (fun x ↦ sinh (g * (1 - x))) _ 0 :=
    (((hasDerivAt_id' _).const_sub 1).const_mul g).sinh
  rw [hder.deriv]
  simp only [Real.sinh_eq, Real.cosh_eq, Real.tanh_eq_sinh_div_cosh]
  field_simp
  ring

/-- For the antiphase profile V(x) = sinh(g(1/2 − x))/(2 sinh(g/2)), with real g, z > 0 and dV/dx nonzero at x = 0, the unit end-to-end voltage divided by the input current, 1/I(0) = −z/V′(0), equals z·tanh(g/2)/(g/2). -/
theorem differential_impedance_with_antiphase_drive (g z : ℝ) (hg : 0 < g) (hz : 0 < z)
    (hne : deriv (fun x ↦ sinh (g * (1 / 2 - x)) / (2 * sinh (g / 2))) 0 ≠ 0) :
    (-z) / deriv (fun x ↦ sinh (g * (1 / 2 - x)) / (2 * sinh (g / 2))) 0 = z * tanh (g / 2) / (g / 2) := by
  have hder : HasDerivAt (fun x ↦ sinh (g * (1 / 2 - x)) / (2 * sinh (g / 2))) _ 0 :=
    (((hasDerivAt_id' _).const_sub (1 / 2)).const_mul g).sinh.div_const (2 * sinh (g / 2))
  rw [hder.deriv]
  simp only [Real.sinh_eq, Real.cosh_eq, Real.tanh_eq_sinh_div_cosh]
  field_simp
  ring

end InputImpedanceOfADistributedFilm
